import Mathlib

/-!
# Inverting a Δ₁ conduction valley without the lower-level coupling

In a spinless k·p model of a diamond-structure crystal, the Δ₁ block couples the Γ₁₅ level to a lower and an upper Γ₁ level, with matrix elements Tk and Sk. The middle band has a minimum away from Γ. Its position and depth, through the secular equation and the zero-slope condition, give formulas for the gap B from Γ₁₅ up to the upper Γ₁ level and for the coupling energy E_S = 2m₀S²/ħ². Here these formulas are evaluated with the lower coupling energy E_T = 2m₀T²/ħ² set to zero, which is the 0 in the numerators. The symbol d is the energy of Γ₁₅ minus that of the minimum, q is ħ²k²/2m₀ at the minimum, with k measured from Γ, and p is the energy of Γ₁₅ minus that of the lower Γ₁ level.
-/

open Real

namespace InvertingAConductionValleyWithoutThe

/-- With the lower coupling energy set to zero, the formula for the gap B between Γ₁₅ and the upper Γ₁ level reduces to (q² − d²)/d. -/
theorem upper_level_gap_at_zero_lower_coupling (d q p : ℝ) (hd : 0 < d) (hq : 0 < q) (hp : 0 < p)
    (hne : d / q ^ 2 - 0 / (p - d - q) / (p - d - q) ≠ 0) (hne1 : p - d - q ≠ 0) :
    (1 + d / q + 0 / (p - d - q)) / (d / q ^ 2 - 0 / (p - d - q) / (p - d - q)) - d - q = (q ^ 2 - d ^ 2) / d := by
  field_simp
  ring

/-- With the lower coupling energy set to zero, the formula for the coupling energy E_S between Γ₁₅ and the upper Γ₁ level reduces to (q + d)²/d. -/
theorem upper_coupling_energy_at_zero_lower_coupling (d q p : ℝ) (hd : 0 < d) (hq : 0 < q) (hp : 0 < p)
    (hne : d / q ^ 2 - 0 / (p - d - q) / (p - d - q) ≠ 0) (hne1 : p - d - q ≠ 0) :
    (1 + d / q + 0 / (p - d - q)) ^ 2 / (d / q ^ 2 - 0 / (p - d - q) / (p - d - q)) = (q + d) ^ 2 / d := by
  field_simp
  ring

end InvertingAConductionValleyWithoutThe
